import Mathlib

/-!
# Derivatives behind the logarithm bounds used for the entropy of a mixture

A mixture ρ = Σ pᵢρᵢ of density operators ρᵢ on a finite-dimensional Hilbert space, with positive probabilities pᵢ, has a von Neumann entropy between Σ pᵢS(ρᵢ) and Σ pᵢS(ρᵢ) + H(p). Here S is the von Neumann entropy and H(p) the Shannon entropy of the probabilities. The derivation of these bounds rests on the inequalities 1 − 1/y ≤ ln y ≤ y − 1, which follow from the signs of the derivatives of the two differences ln y − 1 + 1/y and y − 1 − ln y. The two theorems below compute these derivatives. The variable y is a positive real number; in the derivation it is the ratio of a nonzero eigenvalue of ρ to a positive weight. The symbol log denotes the natural logarithm, and deriv the derivative with respect to y.
-/

open Real

namespace DerivativesBehindTheLogarithmBoundsUsed

/-- For y > 0, the difference ln y − (1 − 1/y) between the logarithm and its lower bound has the derivative (y − 1)/y² with respect to y. -/
theorem deriv_log_minus_lower_bound (y : ℝ) (hy : 0 < y) :
    deriv (fun y ↦ log y - 1 + 1 / y) y = (y - 1) / y ^ 2 := by
  have hder : HasDerivAt (fun y ↦ log y - 1 + 1 / y) _ y :=
    (((hasDerivAt_id' _).log (by positivity)).sub_const 1).fun_add ((hasDerivAt_const _ 1).fun_div (hasDerivAt_id' _) (by positivity))
  rw [hder.deriv]
  field_simp
  ring

/-- For y > 0, the difference (y − 1) − ln y between the logarithm's upper bound and the logarithm has the derivative (y − 1)/y with respect to y. -/
theorem deriv_upper_bound_minus_log (y : ℝ) (hy : 0 < y) :
    deriv (fun y ↦ y - 1 - log y) y = (y - 1) / y := by
  have hder : HasDerivAt (fun y ↦ y - 1 - log y) _ y :=
    ((hasDerivAt_id' _).sub_const 1).fun_sub ((hasDerivAt_id' _).log (by positivity))
  rw [hder.deriv]
  field_simp

end DerivativesBehindTheLogarithmBoundsUsed
